import Mathlib

/-!
# Binomial roughness in a lattice model of atomic layer deposition

In a lattice model of atomic layer deposition, columns grow from a flat substrate. In each of n cycles, a column gains either one layer of height L, with probability p, or nothing. Outcomes are independent, and p and L are the same for all columns and cycles, so a column's layer count is binomial.

Taken as given are its variance v = np(1 − p), its third cumulant κ₃ = np(1 − p)(1 − 2p), and the rule that each cumulant is p(1 − p) times the derivative of the preceding one with respect to p. The excess kurtosis is κ₄/v², where κ₄ is the fourth cumulant. The growth per cycle is G = pL, and the squared root-mean-square roughness is w² = L²np(1 − p). The theorems are algebra and calculus steps with these expressions, treating p, n and L as positive real numbers.
-/

open Real

namespace BinomialRoughnessInALatticeModel

/-- Differentiating the third cumulant np(1 − p)(1 − 2p) with respect to p at fixed n and multiplying by p(1 − p) gives κ₄ = np(1 − p)[1 − 6p(1 − p)]. -/
theorem fourth_cumulant_from_recursion (p n : ℝ) (hp : 0 < p) (hn : 0 < n) :
    p * (1 - p) * deriv (fun p ↦ n * p * (1 - p) * (1 - 2 * p)) p = n * p * (1 - p) * (1 - 6 * p * (1 - p)) := by
  have hder : HasDerivAt (fun p ↦ n * p * (1 - p) * (1 - 2 * p)) _ p :=
    (((hasDerivAt_id' _).const_mul n).fun_mul ((hasDerivAt_id' _).const_sub 1)).fun_mul (((hasDerivAt_id' _).const_mul 2).const_sub 1)
  rw [hder.deriv]
  ring

/-- For nonzero variance v = np(1 − p), the excess kurtosis κ₄/v² equals 1/v − 6/n. -/
theorem excess_kurtosis_in_terms_of_variance (p n : ℝ) (hp : 0 < p) (hn : 0 < n) (hne : (n * p * (1 - p)) ^ 2 ≠ 0)
    (hne1 : n * p * (1 - p) ≠ 0) :
    n * p * (1 - p) * (1 - 6 * p * (1 - p)) / (n * p * (1 - p)) ^ 2 = 1 / (n * p * (1 - p)) - 6 / n := by
  grind

/-- The squared roughness L²np(1 − p) equals nG(L − G), where G = pL is the growth per cycle. -/
theorem squared_roughness_in_terms_of_growth_per_cycle (p n L : ℝ) (hp : 0 < p) (hn : 0 < n) (hL : 0 < L) :
    L ^ 2 * n * p * (1 - p) = n * (p * L) * (L - p * L) := by
  ring

/-- With growth per cycle G = pL and squared roughness w² = L²np(1 − p), the sum G + w²/(nG) equals the layer height L. -/
theorem layer_height_from_growth_per_cycle_and_roughness (p n L : ℝ) (hp : 0 < p) (hn : 0 < n) (hL : 0 < L) :
    p * L + L ^ 2 * n * p * (1 - p) / (n * p * L) = L := by
  field_simp
  ring

/-- At v = n/(2n + 6), the expression 1/v − 6/n for the excess kurtosis equals 2. -/
theorem variance_at_which_excess_kurtosis_equals_two (n : ℝ) (hn : 0 < n) :
    1 / (n / (2 * n + 6)) - 6 / n = 2 := by
  field_simp
  ring

end BinomialRoughnessInALatticeModel
